import Mathlib

/-!
# Free vacancy concentration with saturable nitrogen traps

A uniform crystal contains vacancies at total concentration W and identical, independent nitrogen traps at total concentration M, each holding at most one vacancy. All species are dilute and in equilibrium. With binding constant Kb (a volume), the free vacancy concentration cf obeys mass action, W − cf = Kb·cf·(M − W + cf). The theorems about cf take the positive root as a premise:

cf = (−[1 + Kb(M − W)] + √([1 + Kb(M − W)]² + 4·Kb·W)) / (2·Kb).

The dimensionless trap and vacancy concentrations are n = Kb·M and v = Kb·W, and lam is a scale factor. For small v, cf is approximated by the linear law c₀ = W/(1 + Kb·M), so that Kb·c₀ = v/(1 + n). Kb, W, M, n, v and lam are positive, and log is the natural logarithm.
-/

open Real

namespace FreeVacancyConcentrationWithSaturableNitrogen

/-- The dimensionless free concentration Kb·cf equals (−(1 + n − v) + √((1 + n − v)² + 4v))/2 with n = Kb·M and v = Kb·W, so it depends on these two combinations alone. -/
theorem scaled_free_concentration_in_dimensionless_form (Kb W M cf : ℝ) (hKb : 0 < Kb) (hW : 0 < W) (hM : 0 < M)
    (ecf : cf = ((-(1 + Kb * (M - W))) + √((1 + Kb * (M - W)) ^ 2 + 4 * Kb * W)) / (2 * Kb)) :
    ((-(1 + Kb * M - Kb * W)) + √((1 + Kb * M - Kb * W) ^ 2 + 4 * (Kb * W))) / 2 = Kb * cf := by
  subst ecf
  field_simp
  ring

/-- Multiplying the total vacancy concentration W, the trap concentration M and 1/Kb by a common positive factor lam multiplies the free concentration cf by lam. -/
theorem free_concentration_scales_with_common_factor (Kb W M lam cf : ℝ) (hKb : 0 < Kb) (hW : 0 < W) (hM : 0 < M) (hlam : 0 < lam)
    (ecf : cf = ((-(1 + Kb * (M - W))) + √((1 + Kb * (M - W)) ^ 2 + 4 * Kb * W)) / (2 * Kb)) :
    ((-(1 + Kb / lam * (lam * M - lam * W))) + √((1 + Kb / lam * (lam * M - lam * W)) ^ 2 + 4 * (Kb / lam) * lam * W)) / (2 * Kb / lam) = lam * cf := by
  subst ecf
  field_simp

/-- For equal total concentrations of vacancies and traps, v = n, the expression for the dimensionless free concentration reduces to (√(1 + 4n) − 1)/2. -/
theorem scaled_free_concentration_at_equal_vacancies_and_traps (n : ℝ) (hn : 0 < n) :
    ((-(1 + n - n)) + √((1 + n - n) ^ 2 + 4 * n)) / 2 = (√(1 + 4 * n) - 1) / 2 := by
  ring

/-- At fixed v, n times the derivative of log(v/(1 + n)) with respect to n equals −n/(1 + n). This is the logarithmic slope of the linear law c₀ against the trap concentration. -/
theorem linear_law_log_derivative_in_trap_concentration (v n : ℝ) (hv : 0 < v) (hn : 0 < n) :
    n * deriv (fun n ↦ log (v / (1 + n))) n = (-n) / (1 + n) := by
  have hder : HasDerivAt (fun n ↦ log (v / (1 + n))) _ n :=
    ((hasDerivAt_const _ v).fun_div ((hasDerivAt_id' _).const_add 1) (by positivity)).log (by positivity)
  rw [hder.deriv]
  field_simp
  ring

end FreeVacancyConcentrationWithSaturableNitrogen
